import Mathlib

/-!
# Flat-band shifts from a polarisable glass layer and from an ion sheet

A phosphosilicate glass (thickness tg, permittivity eg) and an oxide (thickness tox, permittivity eo) lie between a metal gate and silicon. Permittivities are absolute. Under a stress voltage Vs across both layers, positive when the gate side is at the higher potential, the glass builds up a slow polarisation of xs times its field; xs is the slow susceptibility times ε₀. This polarisation saturates and stays frozen in while the flat-band voltage is read. The resulting change of that voltage is shift, and den abbreviates eo·tg + (eg + xs)·tox.

For comparison, an oxide film of thickness tox without glass contains a sheet of positive ions with charge Qi per area at distance x from the gate. The gate carries the charge q per area, which is −Qi at flat band, where the silicon is uncharged.
-/

open Real

namespace FlatBandShiftsFromAPolarisable

/-- Reversing the sign of the stress voltage in the formula for the saturated polarisation shift reverses the sign of the shift and keeps its magnitude. -/
theorem polarisation_shift_odd_in_stress (tg tox eg eo xs Vs den shift : ℝ) (htg : 0 < tg) (htox : 0 < tox) (heg : 0 < eg)
    (heo : 0 < eo) (hxs : 0 < xs) (hVs : 0 < Vs) (eden : den = eo * tg + (eg + xs) * tox)
    (eshift : shift = (-xs) * eo * tg * Vs / (eg * den)) :
    (-xs) * eo * tg * (-Vs) / (eg * (eo * tg + (eg + xs) * tox)) = -shift := by
  subst eshift eden
  ring

/-- For the oxide film with the ion sheet, the derivative of the field energy per area with respect to the gate charge q, taken at the flat-band value q = −Qi, is −Qi·x/eo. -/
theorem ion_sheet_energy_deriv_at_flat_band (tox eo x Qi : ℝ) (htox : 0 < tox) (heo : 0 < eo) (hx : 0 < x) (hQi : 0 < Qi) :
    deriv (fun q ↦ x * q ^ 2 / (2 * eo) + (tox - x) * (q + Qi) ^ 2 / (2 * eo)) (-Qi) = (-Qi) * x / eo := by
  have hder : HasDerivAt (fun q ↦ x * q ^ 2 / (2 * eo) + (tox - x) * (q + Qi) ^ 2 / (2 * eo)) _ (-Qi) :=
    ((((hasDerivAt_id' _).fun_pow 2).const_mul x).div_const (2 * eo)).fun_add (((((hasDerivAt_id' _).add_const Qi).fun_pow 2).const_mul (tox - x)).div_const (2 * eo))
  rw [hder.deriv]
  ring

end FlatBandShiftsFromAPolarisable
